import Mathlib

/-!
# Squeezing an epoxy film under a circular die

A rigid die of radius R presses a liquid epoxy film against a parallel, flat carrier with constant force F. The epoxy is Newtonian and incompressible, has viscosity eta, and does not slip. Gravity and fluid acceleration are left out of the momentum balance.

The gap is h and the closing speed is s = −dh/dt. H is the starting gap, and hx is the gap at time t according to the thinning law. The radial coordinate is r, and z is the height above the carrier. With K = 2F/(3π·eta·R⁴), the closing speed is s = K·h³. The radial velocity is uk = 3K·r·z·(h − z), and the upward velocity is wk = −K·(3h·z² − 2z³). The radial acceleration of a fluid element, evaluated on this flow, is acc; its time derivative term is written as −K·h³·∂uk/∂h.
-/

open Real

namespace SqueezingAnEpoxyFilmUnderA

/-- The vertical velocity profile −s·(3h·z² − 2z³)/h³, evaluated at the die face z = h, equals −s, the velocity of the die. -/
theorem vertical_velocity_at_die_eq_neg_closing_speed (h s : ℝ) (hh : 0 < h) (hs : 0 < s) :
    (-s) * (3 * h * h ^ 2 - 2 * h ^ 3) / h ^ 3 = -s := by
  field_simp
  ring

/-- The gap hx = 1/√(1/H² + 4F·t/(3π·eta·R⁴)) has the time derivative −2F·hx³/(3π·eta·R⁴) for t > 0. -/
theorem thinning_law_rate_proportional_to_gap_cubed (eta F R H t hx : ℝ) (heta : 0 < eta) (hF : 0 < F) (hR : 0 < R) (hH : 0 < H) (ht : 0 < t)
    (ehx : hx = 1 / √(1 / H ^ 2 + 4 * F * t / (3 * π * eta * R ^ 4))) :
    deriv (fun t ↦ 1 / √(1 / H ^ 2 + 4 * F * t / (3 * π * eta * R ^ 4))) t = (-2) * F * hx ^ 3 / (3 * π * eta * R ^ 4) := by
  subst ehx
  have hder : HasDerivAt (fun t ↦ 1 / √(1 / H ^ 2 + 4 * F * t / (3 * π * eta * R ^ 4))) _ t :=
    (hasDerivAt_const _ 1).fun_div (((((hasDerivAt_id' _).const_mul (4 * F)).div_const (3 * π * eta * R ^ 4)).const_add (1 / H ^ 2)).sqrt (by positivity)) (by positivity)
  rw [hder.deriv]
  ring

/-- The radial acceleration acc = −K·h³·∂uk/∂h + uk·∂uk/∂r + wk·∂uk/∂z equals −3K²·r·h⁴·q·(1 − q)·(1 + q − q²), where q = z/h. -/
theorem radial_acceleration_of_squeeze_flow (r z h K uk wk acc : ℝ) (hr : 0 < r) (hz : 0 < z) (hh : 0 < h) (hK : 0 < K)
    (euk : uk = 3 * K * r * z * (h - z)) (ewk : wk = (-K) * (3 * h * z ^ 2 - 2 * z ^ 3))
    (eacc : acc = (-K) * h ^ 3 * deriv (fun h ↦ 3 * K * r * z * (h - z)) h + uk * deriv (fun r ↦ 3 * K * r * z * (h - z)) r + wk * deriv (fun z ↦ 3 * K * r * z * (h - z)) z) :
    acc = (-3) * K ^ 2 * r * h ^ 4 * (z / h) * (1 - z / h) * (1 + z / h - (z / h) ^ 2) := by
  subst eacc ewk euk
  have hder1 : HasDerivAt (fun h ↦ 3 * K * r * z * (h - z)) _ h :=
    ((hasDerivAt_id' _).sub_const z).const_mul (3 * K * r * z)
  have hder2 : HasDerivAt (fun r ↦ 3 * K * r * z * (h - z)) _ r :=
    (((hasDerivAt_id' _).const_mul (3 * K)).mul_const z).mul_const (h - z)
  have hder3 : HasDerivAt (fun z ↦ 3 * K * r * z * (h - z)) _ z :=
    ((hasDerivAt_id' _).const_mul (3 * K * r)).fun_mul ((hasDerivAt_id' _).const_sub h)
  rw [hder1.deriv, hder2.deriv, hder3.deriv]
  field_simp
  ring

end SqueezingAnEpoxyFilmUnderA
